import Mathlib

/-!
# Linearized power and phase dynamics of a driven MgO nanopillar

A direct current sustains magnetic auto-oscillation in a model MgO nanopillar, and a weak microwave current drives it. The oscillation power pp is the squared modulus of the dimensionless complex amplitude. The net damping is modelled as g·(1 − z·(1 − pp)), with damping rate g and ratio z of direct current to threshold current. Without drive, the power changes at the rate −2·pp times this damping.

With drive, the first-order rates are −2·Gs·ps·q + 2·Fs·√ps·cos th for the power deviation q from the free-running power ps, and D − nu·Gs·q − Fs·sin th/√ps for the phase lag th behind the drive term. Fs is the amplitude of the drive term, Gs the derivative of the net damping with respect to power at ps, nu the derivative of the angular frequency with respect to power divided by Gs, and D the drive's angular frequency minus the free-running one.
-/

open Real

namespace LinearizedPowerAndPhaseDynamicsOf

/-- Without microwave drive, the derivative of the power's rate of change with respect to the power, taken at the free-running power 1 − 1/z, is −2·z·g·(1 − 1/z). -/
theorem deriv_undriven_power_rate_at_free_running_power (g z : ℝ) (hg : 0 < g) (hz : 0 < z) :
    deriv (fun pp ↦ (-2) * pp * g * (1 - z * (1 - pp))) (1 - 1 / z) = (-2) * (z * g) * (1 - 1 / z) := by
  have hder : HasDerivAt (fun pp ↦ (-2) * pp * g * (1 - z * (1 - pp))) _ (1 - 1 / z) :=
    (((hasDerivAt_id' _).const_mul (-2)).mul_const g).fun_mul ((((hasDerivAt_id' _).const_sub 1).const_mul z).const_sub 1)
  rw [hder.deriv]
  field_simp
  ring

/-- The trace of the Jacobian of the first-order rates for power deviation and phase is −2·Gs·ps − Fs·cos th/√ps. -/
theorem jacobian_trace_of_power_and_phase_rates (Fs Gs ps th nu q D : ℝ) (hFs : 0 < Fs) (hGs : 0 < Gs) (hps : 0 < ps) :
    deriv (fun q ↦ (-2) * Gs * ps * q + 2 * Fs * √ps * cos th) q + deriv (fun th ↦ D - nu * Gs * q - Fs * sin th / √ps) th = (-2) * Gs * ps - Fs * cos th / √ps := by
  have hder1 : HasDerivAt (fun q ↦ (-2) * Gs * ps * q + 2 * Fs * √ps * cos th) _ q :=
    ((hasDerivAt_id' _).const_mul ((-2) * Gs * ps)).add_const (2 * Fs * √ps * cos th)
  have hder2 : HasDerivAt (fun th ↦ D - nu * Gs * q - Fs * sin th / √ps) _ th :=
    (((hasDerivAt_id' _).sin.const_mul Fs).div_const (√ps)).const_sub (D - nu * Gs * q)
  rw [hder1.deriv, hder2.deriv]
  ring

end LinearizedPowerAndPhaseDynamicsOf
